import Mathlib

/-!
# Two identities between the energy scales of well-tempered metadynamics

In well-tempered metadynamics, a system at temperature T is biased along a collective variable by Gaussian hills whose height is proportional to exp(−V/(kΔT)). Here V is the accumulated bias, k the Boltzmann constant and ΔT a positive parameter with the dimension of temperature. Assuming fast equilibration, the variable has a density proportional to exp(−(F + V)/(kT)), with F the free-energy profile. The averaged growth rate of the bias contains the product of these two exponentials.

In the theorems, kts is the thermal energy kT > 0, and g is the ratio ΔT/T > 0, so the bias factor γ = (T + ΔT)/T is 1 + g. Es = g·kts is the energy kΔT, and aa = g/(1 + g) is the fraction a = ΔT/(T + ΔT) = 1 − 1/γ. Both theorems are algebraic consequences of these definitions.
-/

open Real

namespace TwoIdentitiesBetweenTheEnergyScales

/-- The ratio of the energy kΔT to the thermal energy kT equals aγ, the fraction a = ΔT/(T + ΔT) times the bias factor γ = 1 + g. -/
theorem hill_energy_scale_over_thermal_energy_eq_fraction_mul_bias_factor (kts g Es aa : ℝ) (hkts : 0 < kts) (hg : 0 < g) (eEs : Es = g * kts)
    (eaa : aa = g / (1 + g)) :
    Es / kts = aa * (1 + g) := by
  subst eaa eEs
  field_simp

/-- The reciprocals of the energy kΔT and the thermal energy kT add up to 1/(a·kT), where a = ΔT/(T + ΔT). -/
theorem inverse_energy_scales_sum_eq_inverse_scaled_thermal_energy (kts g Es aa : ℝ) (hkts : 0 < kts) (hg : 0 < g) (eEs : Es = g * kts)
    (eaa : aa = g / (1 + g)) :
    1 / Es + 1 / kts = 1 / (aa * kts) := by
  subst eaa eEs
  field_simp

end TwoIdentitiesBetweenTheEnergyScales
